import Mathlib

/-!
# Bit response and eye height of a single-pole link

A driver sends an arbitrary binary pattern over a short trace to a capacitive receiver, which samples each bit at its end. The driver is an ideal voltage source behind a resistance R that switches instantly between 0 and V_DD at bit boundaries. Trace and receiver form one constant capacitance C to ground. Noise and timing jitter are absent, and the voltage has stayed bounded over an indefinitely long past. A voltage V is normalised as 2V/V_DD − 1, so that a one is sent as +1 and a zero as −1. The eye height is the lowest sample of any one minus the highest sample of any zero, in normalised units.

Symbols: ts is the time constant RC, s the time since the start of the bit, a the normalised source level during the bit, b the normalised capacitor voltage at the start of the bit, and th the bit period.
-/

open Real

namespace BitResponseAndEyeHeightOf

/-- Within a bit, the normalised voltage v(s) = a + (b − a)·exp(−s/ts) satisfies the charging equation ts·dv/ds = a − v. -/
theorem bit_response_satisfies_rc_equation (s ts a b : ℝ) (hs : 0 < s) (hts : 0 < ts) :
    ts * deriv (fun s ↦ a + (b - a) * exp ((-s) / ts)) s = a - (a + (b - a) * exp ((-s) / ts)) := by
  have hder : HasDerivAt (fun s ↦ a + (b - a) * exp ((-s) / ts)) _ s :=
    (((hasDerivAt_id' _).fun_neg.div_const ts).exp.const_mul (b - a)).const_add a
  rw [hder.deriv]
  field_simp
  ring

/-- The derivative of the eye height 2·(1 − 2·exp(−th/ts)) with respect to the bit period th is 4·exp(−th/ts)/ts. -/
theorem deriv_eye_height_wrt_bit_period (th ts : ℝ) (hth : 0 < th) (hts : 0 < ts) :
    deriv (fun th ↦ 2 * (1 - 2 * exp ((-th) / ts))) th = 4 * exp ((-th) / ts) / ts := by
  have hder : HasDerivAt (fun th ↦ 2 * (1 - 2 * exp ((-th) / ts))) _ th :=
    ((((hasDerivAt_id' _).fun_neg.div_const ts).exp.const_mul 2).const_sub 1).const_mul 2
  rw [hder.deriv]
  ring

end BitResponseAndEyeHeightOf
